import Mathlib

/-!
# Hess sum rule for the two half-reactions of a hafnia deposition cycle

Hafnia deposition alternates an HfCl₄ pulse A and a water pulse B; steady cycles restore the surface. Enthalpies are per mole of metal deposited. A model cell starts with x hydroxyls, each releasing HCl in A, and ends with y (steady: y = x). Bond enthalpies are additive: dCl (Hf–Cl), dO (Hf–O), dH (H–Cl), dw (water O–H), ds (surface O–H); us is the repulsion per surface Cl pair; Px = (4−x)(3−x)/2 counts pairs. With es = dCl+dw−dO−dH and dl = ds−dw, hydrolysis has enthalpy es−dl, condensation of two hydroxyls 2·dl. HAs, HBs are the pulse enthalpies; H10, H21 the solid's enthalpy changes in A, B.

For a general precursor MLₙ releasing x HL in A, GA, GB are the pulse enthalpies; G0, G1 the solid's enthalpies before and after A; gox, gHL, gML, gW the molar enthalpies of oxide, HL, MLₙ, water.
-/

open Real

namespace HessSumRuleForTheTwo

/-- Of the 4 − x hydroxyls created in the water pulse, x remain after 2 − x net condensations, each of which removes two. -/
theorem condensations_restore_hydroxyl_count (x : ℝ) (hx : 0 < x) :
    4 - x - 2 * (2 - x) = x := by
  ring

/-- The 4 − x hydrolyses, each consuming one water molecule, and the 2 − x net condensations, each releasing one, give a net uptake of two water molecules per Hf. -/
theorem net_water_uptake_eq_two (x : ℝ) (hx : 0 < x) :
    4 - x - (2 - x) = 2 := by
  ring

/-- The enthalpies of 4 − x hydrolyses, 2 − x net condensations and the removal of the Cl repulsion add up to the water pulse enthalpy HBs = (4 − x)·es − x·dl − us·Px. -/
theorem water_pulse_enthalpy_from_steps (x dCl dO dH dw ds us Px dl es HBs : ℝ) (hx : 0 < x) (hdCl : 0 < dCl) (hdO : 0 < dO)
    (hdH : 0 < dH) (hdw : 0 < dw) (hds : 0 < ds) (hus : 0 < us)
    (ePx : Px = (4 - x) * (3 - x) / 2) (edl : dl = ds - dw) (ees : es = dCl + dw - dO - dH)
    (eHBs : HBs = (4 - x) * es - x * dl - us * Px) :
    (4 - x) * (es - dl) + 2 * (2 - x) * dl - us * Px = HBs := by
  subst eHBs ees edl ePx
  ring

/-- In a steady cycle of the model, the enthalpies of the metal pulse and the water pulse add up to 4·es, independently of x. -/
theorem model_pulse_enthalpies_sum (x dCl dO dH dw ds us Px dl es HAs HBs : ℝ) (hx : 0 < x) (hdCl : 0 < dCl) (hdO : 0 < dO)
    (hdH : 0 < dH) (hdw : 0 < dw) (hds : 0 < ds) (hus : 0 < us)
    (ePx : Px = (4 - x) * (3 - x) / 2) (edl : dl = ds - dw) (ees : es = dCl + dw - dO - dH)
    (eHAs : HAs = x * es + x * dl + us * Px) (eHBs : HBs = (4 - x) * es - x * dl - us * Px) :
    HAs + HBs = 4 * es := by
  subst eHBs eHAs ees edl ePx
  ring

/-- Counted directly from the bond enthalpies, the reaction HfCl₄ + 2 H₂O → HfO₂ + 4 HCl has enthalpy 4·es. -/
theorem overall_reaction_enthalpy_from_bonds (dCl dO dH dw es : ℝ) (hdCl : 0 < dCl) (hdO : 0 < dO) (hdH : 0 < dH) (hdw : 0 < dw)
    (ees : es = dCl + dw - dO - dH) :
    (-4) * dO + 4 * (-dH) - (-4) * dCl - 2 * ((-2) * dw) = 4 * es := by
  subst ees
  ring

/-- If the solid ends the cycle with enthalpy G0 + gox, and the water pulse consumes n/2 H₂O and releases n − x HL, the two pulse enthalpies add up to gox + n·gHL − gML − (n/2)·gW. This is the enthalpy of the overall reaction of MLₙ with water to oxide and HL, and it contains neither x nor G1. -/
theorem general_pulse_enthalpies_sum_to_reaction_enthalpy (x n G0 G1 gox gHL gML gW GA GB : ℝ) (hx : 0 < x) (hn : 0 < n)
    (eGA : GA = G1 - G0 + x * gHL - gML)
    (eGB : GB = G0 + gox - G1 + (n - x) * gHL - n / 2 * gW) :
    GA + GB = gox + n * gHL - gML - n / 2 * gW := by
  subst eGB eGA
  ring

/-- In a steady cycle of the model, the enthalpy changes of the solid in the two pulses add up to −4·dO, the molar enthalpy of the oxide relative to free atoms. -/
theorem solid_enthalpy_changes_sum_to_oxide_enthalpy (x dCl dO ds us Px H10 H21 : ℝ) (hx : 0 < x) (hdCl : 0 < dCl) (hdO : 0 < dO)
    (hds : 0 < ds) (hus : 0 < us) (ePx : Px = (4 - x) * (3 - x) / 2)
    (eH10 : H10 = x * ds - x * dO - (4 - x) * dCl + us * Px)
    (eH21 : H21 = (-x) * ds - (4 - x) * dO + (4 - x) * dCl - us * Px) :
    H10 + H21 = (-4) * dO := by
  subst eH21 eH10 ePx
  ring

/-- The solid's enthalpy change in the metal pulse, plus the enthalpy of x HCl released, minus that of one HfCl₄ consumed, equals the model's metal pulse enthalpy HAs = x·es + x·dl + us·Px. -/
theorem metal_pulse_enthalpy_from_solid_and_gases (x dCl dO dH dw ds us Px H10 dl es HAs : ℝ) (hx : 0 < x) (hdCl : 0 < dCl) (hdO : 0 < dO)
    (hdH : 0 < dH) (hdw : 0 < dw) (hds : 0 < ds) (hus : 0 < us)
    (ePx : Px = (4 - x) * (3 - x) / 2)
    (eH10 : H10 = x * ds - x * dO - (4 - x) * dCl + us * Px) (edl : dl = ds - dw)
    (ees : es = dCl + dw - dO - dH) (eHAs : HAs = x * es + x * dl + us * Px) :
    H10 + x * (-dH) - (-4) * dCl = HAs := by
  subst eHAs ees edl eH10 ePx
  ring

/-- The solid's enthalpy change in the water pulse, plus the enthalpy of 4 − x HCl released, minus that of two H₂O consumed, equals the model's water pulse enthalpy HBs. -/
theorem water_pulse_enthalpy_from_solid_and_gases (x dCl dO dH dw ds us Px H21 dl es HBs : ℝ) (hx : 0 < x) (hdCl : 0 < dCl) (hdO : 0 < dO)
    (hdH : 0 < dH) (hdw : 0 < dw) (hds : 0 < ds) (hus : 0 < us)
    (ePx : Px = (4 - x) * (3 - x) / 2)
    (eH21 : H21 = (-x) * ds - (4 - x) * dO + (4 - x) * dCl - us * Px) (edl : dl = ds - dw)
    (ees : es = dCl + dw - dO - dH) (eHBs : HBs = (4 - x) * es - x * dl - us * Px) :
    H21 + (4 - x) * (-dH) - 2 * ((-2) * dw) = HBs := by
  subst eHBs ees edl eH21 ePx
  ring

/-- For an equal mixture of independent cells with x = 1 and x = 3, the mean metal pulse enthalpy is higher by us/2 than for a uniform surface with x = 2. -/
theorem mixed_surface_metal_pulse_higher_by_half_repulsion (dCl dO dH dw ds us : ℝ) (hdCl : 0 < dCl) (hdO : 0 < dO) (hdH : 0 < dH) (hdw : 0 < dw)
    (hds : 0 < ds) (hus : 0 < us) :
    (1 * (dCl + dw - dO - dH) + 1 * (ds - dw) + us * ((4 - 1) * (3 - 1) / 2) + (3 * (dCl + dw - dO - dH) + 3 * (ds - dw) + us * ((4 - 3) * (3 - 3) / 2))) / 2 - (2 * (dCl + dw - dO - dH) + 2 * (ds - dw) + us * ((4 - 2) * (3 - 2) / 2)) = us / 2 := by
  ring

/-- For an equal mixture of independent cells with x = 1 and x = 3, the mean water pulse enthalpy is lower by us/2 than for a uniform surface with x = 2. -/
theorem mixed_surface_water_pulse_lower_by_half_repulsion (dCl dO dH dw ds us : ℝ) (hdCl : 0 < dCl) (hdO : 0 < dO) (hdH : 0 < dH) (hdw : 0 < dw)
    (hds : 0 < ds) (hus : 0 < us) :
    ((4 - 1) * (dCl + dw - dO - dH) - 1 * (ds - dw) - us * ((4 - 1) * (3 - 1) / 2) + ((4 - 3) * (dCl + dw - dO - dH) - 3 * (ds - dw) - us * ((4 - 3) * (3 - 3) / 2))) / 2 - ((4 - 2) * (dCl + dw - dO - dH) - 2 * (ds - dw) - us * ((4 - 2) * (3 - 2) / 2)) = (-us) / 2 := by
  ring

/-- In a cycle that need not be steady, (4 − x − y)/2 net condensations leave y of the 4 − x hydroxyls created in the water pulse. -/
theorem condensations_leave_y_hydroxyls (x y : ℝ) (hx : 0 < x) (hy : 0 < y) :
    4 - x - 2 * ((4 - x - y) / 2) = y := by
  ring

end HessSumRuleForTheTwo
